import Mathlib

/-!
# Finger-flame acceleration from the closed end of a tube

A thin flame ignited on the axis at the closed end of a tube of radius Rs moves at the burning velocity SLs relative to the fresh gas. Both gases have constant density; Sg = 1 + q > 1 is the fresh-to-burnt density ratio. The axial velocity is prescribed as a·z, with z the distance from the closed end and a the strain rate. At radius r, the radial velocity is −a·r/2 in the burnt gas and a·(Rs² − r²)/(2r) in the fresh gas. The flame's side (skirt) has radius rk. The symbol av is any positive strain rate, and astr = 2(Sg − 1)·SLs·rk/Rs² is the model's strain rate. With tau = SLs·t/Rs the scaled time, the tip position y, in units of Rs, obeys dy/dtau = Sg + 2(Sg − 1)·(rk/Rs)·y. Yup is the scaled tip position with the skirt frozen at the wall.
-/

open Real

namespace FingerFlameAccelerationFromTheClosed

/-- For the burnt-gas radial velocity u = −av·r/2, the radial divergence (1/r)·d(r·u)/dr equals −av, the negative of the axial strain rate. -/
theorem burnt_radial_velocity_satisfies_continuity (r av : ℝ) (hr : 0 < r) (hav : 0 < av) :
    deriv (fun r ↦ r * ((-av) * r / 2)) r / r = -av := by
  have hder : HasDerivAt (fun r ↦ r * ((-av) * r / 2)) _ r :=
    (hasDerivAt_id' _).fun_mul (((hasDerivAt_id' _).const_mul (-av)).div_const 2)
  rw [hder.deriv]
  field_simp
  ring

/-- With the strain rate astr, the radial velocity of the fresh gas at the skirt exceeds that of the burnt gas by (Sg − 1)·SLs. -/
theorem radial_velocity_jump_at_skirt (q rk Rs SLs Sg astr : ℝ) (hq : 0 < q) (hrk : 0 < rk) (hRs : 0 < Rs) (hSLs : 0 < SLs)
    (eSg : Sg = 1 + q) (eastr : astr = 2 * (Sg - 1) * SLs * rk / Rs ^ 2) :
    astr * (Rs ^ 2 - rk ^ 2) / (2 * rk) - (-astr) * rk / 2 = (Sg - 1) * SLs := by
  subst eastr eSg
  field_simp
  ring

/-- With the strain rate astr, the burnt-gas radial velocity at the skirt plus Sg·SLs, the flame speed relative to the burnt gas, equals SLs·(Sg − (Sg − 1)·rk²/Rs²). -/
theorem skirt_speed_from_burnt_side (q rk Rs SLs Sg astr : ℝ) (hq : 0 < q) (hrk : 0 < rk) (hRs : 0 < Rs) (hSLs : 0 < SLs)
    (eSg : Sg = 1 + q) (eastr : astr = 2 * (Sg - 1) * SLs * rk / Rs ^ 2) :
    (-astr) * rk / 2 + Sg * SLs = SLs * (Sg - (Sg - 1) * rk ^ 2 / Rs ^ 2) := by
  subst eastr eSg
  ring

/-- With the strain rate astr, the fresh-gas radial velocity at the skirt plus the burning velocity SLs equals SLs·(Sg − (Sg − 1)·rk²/Rs²). -/
theorem skirt_speed_from_fresh_side (q rk Rs SLs Sg astr : ℝ) (hq : 0 < q) (hrk : 0 < rk) (hRs : 0 < Rs) (hSLs : 0 < SLs)
    (eSg : Sg = 1 + q) (eastr : astr = 2 * (Sg - 1) * SLs * rk / Rs ^ 2) :
    astr * (Rs ^ 2 - rk ^ 2) / (2 * rk) + SLs = SLs * (Sg - (Sg - 1) * rk ^ 2 / Rs ^ 2) := by
  subst eastr eSg
  field_simp
  ring

/-- For tau > 0, the function Yup = Sg·(exp(2(Sg − 1)·tau) − 1)/(2(Sg − 1)) satisfies dYup/dtau = Sg + 2(Sg − 1)·Yup, the tip equation with the skirt frozen at the wall. -/
theorem exponential_solves_frozen_skirt_tip_equation (q tau Sg Yup : ℝ) (hq : 0 < q) (htau : 0 < tau) (hne : 2 * (Sg - 1) ≠ 0)
    (hne1 : 2 * (1 + q - 1) ≠ 0) (eSg : Sg = 1 + q)
    (eYup : Yup = Sg * (exp (2 * (Sg - 1) * tau) - 1) / (2 * (Sg - 1))) :
    deriv (fun tau ↦ (1 + q) * (exp (2 * (1 + q - 1) * tau) - 1) / (2 * (1 + q - 1))) tau = Sg + 2 * (Sg - 1) * Yup := by
  subst eYup eSg
  have hder : HasDerivAt (fun tau ↦ (1 + q) * (exp (2 * (1 + q - 1) * tau) - 1) / (2 * (1 + q - 1))) _ tau :=
    ((((hasDerivAt_id' _).const_mul (2 * (1 + q - 1))).exp.sub_const 1).const_mul (1 + q)).div_const (2 * (1 + q - 1))
  rw [hder.deriv]
  grind

end FingerFlameAccelerationFromTheClosed
